import Mathlib

/-!
# Energy release and threshold fields for a filament in a dielectric film

A film of thickness L, Young's modulus Y and constant absolute permittivity ep lies between electrodes at voltage V. A filament of length a, radius r and cross-section s advances along the field; new wall costs energy G per area. Its core is broken, bearing no load but keeping the permittivity (strain-driven), or conducting and joined to one electrode (field-driven). Elasticity is linear and uniaxial, fields are static. A is the electrode area and the cross-section of the film cell around the filament, P the compressive load, c0 a constant part of the compliance, F the field (at the end face of a conducting filament). For elasticity, g is the magnitude of axial strain, w the strain energy density and flux the axial configurational flux; for electrostatics, g or gz is the axial and gr the radial derivative of the potential, and hE the electric enthalpy density.
-/

open Real

namespace EnergyReleaseAndThresholdFieldsFor

/-- At constant voltage, minus the derivative of the capacitor energy ep·A·V²/(2L) with respect to the thickness L is ep·A·V²/(2L²). This is the attraction between the electrodes. -/
theorem electrode_attraction_at_constant_voltage (A L ep V : ℝ) (hA : 0 < A) (hL : 0 < L) (hep : 0 < ep) (hV : 0 < V) :
    -deriv (fun L ↦ ep * A * V ^ 2 / (2 * L)) L = ep * A * V ^ 2 / (2 * L ^ 2) := by
  have hder : HasDerivAt (fun L ↦ ep * A * V ^ 2 / (2 * L)) _ L :=
    (hasDerivAt_const _ (ep * A * V ^ 2)).fun_div ((hasDerivAt_id' _).const_mul 2) (by positivity)
  rw [hder.deriv]
  ring

/-- At fixed load P, the strain energy of the loaded sections in series changes with the length a of a strain-driven filament at the rate P²s/(2YA(A − s)). -/
theorem strain_energy_rate_at_fixed_load (A s a L Y P c0 : ℝ) (hA : 0 < A) (hs : 0 < s) (ha : 0 < a) (hL : 0 < L) (hY : 0 < Y)
    (hP : 0 < P) (hc0 : 0 < c0) (hne : Y * (A - s) ≠ 0) (hne1 : 2 * Y * A * (A - s) ≠ 0) :
    deriv (fun a ↦ P ^ 2 * (a / (Y * (A - s)) + (L - a) / (Y * A) + c0) / 2) a = P ^ 2 * s / (2 * Y * A * (A - s)) := by
  have hder : HasDerivAt (fun a ↦ P ^ 2 * (a / (Y * (A - s)) + (L - a) / (Y * A) + c0) / 2) _ a :=
    (((((hasDerivAt_id' _).div_const (Y * (A - s))).fun_add (((hasDerivAt_id' _).const_sub L).div_const (Y * A))).add_const c0).const_mul (P ^ 2)).div_const 2
  rw [hder.deriv]
  grind

/-- For a uniform column of field between the end face of a conducting filament and the opposite electrode, with the charge fixed at ep·F·s, the field energy released per unit advance is ep·F²·s/2. -/
theorem field_energy_release_at_fixed_charge (s a L F ep : ℝ) (hs : 0 < s) (ha : 0 < a) (hL : 0 < L) (hF : 0 < F) (hep : 0 < ep) :
    -deriv (fun a ↦ (ep * F * s) ^ 2 * (L - a) / (2 * ep * s)) a = ep * F ^ 2 * s / 2 := by
  have hder : HasDerivAt (fun a ↦ (ep * F * s) ^ 2 * (L - a) / (2 * ep * s)) _ a :=
    (((hasDerivAt_id' _).const_sub L).const_mul ((ep * F * s) ^ 2)).div_const (2 * ep * s)
  rw [hder.deriv]
  field_simp

/-- For the strain energy density Yg²/2, the axial configurational flux, which is this density minus g times its derivative with respect to g, equals −Yg²/2. -/
theorem elastic_configurational_flux_of_uniform_strain (Y g w flux : ℝ) (hY : 0 < Y) (hg : 0 < g) (ew : w = Y * g ^ 2 / 2)
    (eflux : flux = w - g * deriv (fun g ↦ Y * g ^ 2 / 2) g) :
    flux = (-Y) * g ^ 2 / 2 := by
  subst eflux ew
  have hder : HasDerivAt (fun g ↦ Y * g ^ 2 / 2) _ g :=
    (((hasDerivAt_id' _).fun_pow 2).const_mul Y).div_const 2
  rw [hder.deriv]
  ring

/-- With the same load P through the full section A ahead of the tip and the reduced section A − s behind it, the configurational flux through the front plane minus that through the back plane is P²s/(2YA(A − s)). -/
theorem elastic_driving_force_from_flux_difference (A s Y P : ℝ) (hA : 0 < A) (hs : 0 < s) (hY : 0 < Y) (hP : 0 < P) (hne : Y * (A - s) ≠ 0)
    (hne1 : 2 * Y * A * (A - s) ≠ 0) :
    (Y * (P / (Y * A)) ^ 2 / 2 - P / (Y * A) * deriv (fun g ↦ Y * g ^ 2 / 2) (P / (Y * A))) * A - (Y * (P / (Y * (A - s))) ^ 2 / 2 - P / (Y * (A - s)) * deriv (fun g ↦ Y * g ^ 2 / 2) (P / (Y * (A - s)))) * (A - s) = P ^ 2 * s / (2 * Y * A * (A - s)) := by
  have hder1 : HasDerivAt (fun g ↦ Y * g ^ 2 / 2) _ (P / (Y * A)) :=
    (((hasDerivAt_id' _).fun_pow 2).const_mul Y).div_const 2
  have hder2 : HasDerivAt (fun g ↦ Y * g ^ 2 / 2) _ (P / (Y * (A - s))) :=
    (((hasDerivAt_id' _).fun_pow 2).const_mul Y).div_const 2
  rw [hder1.deriv, hder2.deriv]
  grind

/-- For a purely axial field with electric enthalpy density −ep·g²/2, the axial configurational flux is ep·g²/2. -/
theorem electric_configurational_flux_at_end_face (ep g hE : ℝ) (hep : 0 < ep) (hg : 0 < g) (ehE : hE = (-ep) * g ^ 2 / 2) :
    hE - g * deriv (fun g ↦ (-ep) * g ^ 2 / 2) g = ep * g ^ 2 / 2 := by
  subst ehE
  have hder : HasDerivAt (fun g ↦ (-ep) * g ^ 2 / 2) _ g :=
    (((hasDerivAt_id' _).fun_pow 2).const_mul (-ep)).div_const 2
  rw [hder.deriv]
  ring

/-- For the electric enthalpy density −ep(gr² + gz²)/2, minus gz times the derivative with respect to gr is ep·gz·gr. This is the component of the configurational flux that counts on the side wall of the filament. -/
theorem radial_component_of_electric_configurational_flux (ep gr gz : ℝ) (hep : 0 < ep) (hgr : 0 < gr) (hgz : 0 < gz) :
    (-gz) * deriv (fun gr ↦ (-ep) * (gr ^ 2 + gz ^ 2) / 2) gr = ep * gz * gr := by
  have hder : HasDerivAt (fun gr ↦ (-ep) * (gr ^ 2 + gz ^ 2) / 2) _ gr :=
    ((((hasDerivAt_id' _).fun_pow 2).add_const (gz ^ 2)).const_mul (-ep)).div_const 2
  rw [hder.deriv]
  ring

/-- At the same field F, the strain energy density ep²F⁴/(8Y) divided by the electrostatic energy density ep·F²/2 is ep·F²/(4Y). -/
theorem ratio_of_strain_to_field_energy_density (Y F ep : ℝ) (hY : 0 < Y) (hF : 0 < F) (hep : 0 < ep) :
    ep ^ 2 * F ^ 4 / (8 * Y) / (ep * F ^ 2 / 2) = ep * F ^ 2 / (4 * Y) := by
  field_simp
  ring

/-- The fourth power of the strain-driven threshold field, 16GY/(ep²r), divided by the fourth power of the field-driven one, (4G/(ep·r))², is Yr/G. -/
theorem fourth_power_of_threshold_field_ratio (Y ep G r : ℝ) (hY : 0 < Y) (hep : 0 < ep) (hG : 0 < G) (hr : 0 < r) :
    16 * G * Y / (ep ^ 2 * r) / (4 * G / (ep * r)) ^ 2 = Y * r / G := by
  field_simp
  ring

end EnergyReleaseAndThresholdFieldsFor
